# For a positive definite interaction and a positive semidefinite polarizability, static screening never raises direct exchange or makes it negative

Let $n$ be a finite set of grid points, and write $\langle x,y\rangle=\sum_i x_iy_i$ for real vectors on it. Two real orbitals $a,b$ have the overlap density $\rho_i=a_ib_i$. The bare interaction is a real matrix $V$, with quadrature weights absorbed into the matrices and vectors. The exchange integral of $\rho$ with an interaction $U$ is $\langle\rho,U\rho\rangle$; "direct exchange" means this integral here, not the whole magnetic coupling between two spins.

The medium enters through a real matrix $P$, the static polarizability, with the sign convention that a total potential $u$ induces the density $-Pu$. The statically screened interaction is
$$W=(V^{-1}+P)^{-1}.$$

In Lean, `overlap a b` is $\rho$, `exchange U ρ` is $\langle\rho,U\rho\rangle$, and `screened V P` is $W$. The symbols `⬝ᵥ` and `*ᵥ` are the scalar product and the action of a matrix on a vector.

```lean
import Mathlib

open Matrix

namespace ScreenedDirectExchange

noncomputable section

variable {n : Type*} [Fintype n]

/-- The overlap density of two real orbitals `a` and `b`, given by their values on a grid. -/
def overlap (a b : n → ℝ) : n → ℝ := fun i => a i * b i

/-- The exchange integral `⟨ρ, U ρ⟩` of a real overlap density `ρ` with interaction `U`. -/
def exchange (U : Matrix n n ℝ) (ρ : n → ℝ) : ℝ := ρ ⬝ᵥ U *ᵥ ρ
```

## Real overlap densities

Real orbitals make the exchange integral a plain quadratic form. Inserting $\rho_i=a_ib_i$ gives
$$\langle\rho,U\rho\rangle=\sum_{i,j}a_ib_i\,U_{ij}\,a_jb_j,$$
which `exchange_overlap` confirms by expanding the products and reordering the factors. The later theorems take any real vector `ρ`, whether or not it comes from two orbitals.

```lean
/-- For the overlap density of two orbitals, `exchange` is the exchange integral, written as
a double sum over the grid. -/
theorem exchange_overlap (U : Matrix n n ℝ) (a b : n → ℝ) :
    exchange U (overlap a b) = ∑ i, ∑ j, a i * b i * U i j * (a j * b j) := by
  simp only [exchange, overlap, dotProduct, Matrix.mulVec, Finset.mul_sum]
  refine Finset.sum_congr rfl fun i _ => Finset.sum_congr rfl fun j _ => ?_
  ring
```

Complex orbitals would need a complex conjugate on one factor. Without it, a purely imaginary $\rho$ would give a negative value even for a positive interaction.

## Symmetry of the interaction

Symmetry of $V$ is reciprocity: the energy of charge $x$ in the potential of $y$ equals that of $y$ in the potential of $x$. By hand, $\langle x,Vy\rangle=\sum_{ij}x_iV_{ij}y_j=\langle y,Vx\rangle$. In Lean the hypothesis is `IsHermitian`, which for real matrices means symmetric; it is the first component of `V.PosDef`, written `hV.1`.

```lean
/-- Reciprocity: for a real symmetric interaction, the energy of `x` in the potential of `y`
equals the energy of `y` in the potential of `x`. -/
theorem reciprocity {A : Matrix n n ℝ} (hA : A.IsHermitian) (x y : n → ℝ) :
    x ⬝ᵥ A *ᵥ y = y ⬝ᵥ A *ᵥ x := by
  have hT : Aᵀ = A := (Matrix.conjTranspose_eq_transpose_of_trivial A).symm.trans hA
  rw [Matrix.dotProduct_mulVec, ← Matrix.mulVec_transpose, hT, dotProduct_comm]
```

A positive quadratic form alone does not give the upper bound. Take
$$V=\tfrac12\begin{pmatrix}1&1\\-1&1\end{pmatrix},\quad P=\begin{pmatrix}1&0\\0&0\end{pmatrix},\quad \rho=\begin{pmatrix}0\\1\end{pmatrix}.$$
The bare exchange is $1/2$ and the screened one $2/3$.

## Positive energy of every charge distribution

Positive definiteness of $V$ says that every nonzero charge distribution has positive electrostatic energy, as holds for the Coulomb repulsion. It is assumed here for the discretised matrix and has to be checked for a given grid or basis.

It first makes $W$ meaningful. $V^{-1}$ is again positive definite, adding $P$ keeps it so, and the inverse of the sum exists. With $u=W\rho$, so that $\rho=(V^{-1}+P)u$,
$$\langle\rho,W\rho\rangle=\langle u,V^{-1}u\rangle+\langle u,Pu\rangle\ge0.$$
This is the lower bound, and it is strict for $\rho\neq0$. `screened_posDef` follows the same chain: inverse, sum, inverse.

```lean
variable [DecidableEq n]

/-- The statically screened interaction `W = (V⁻¹ + P)⁻¹`, for `V` and `V⁻¹ + P` invertible. -/
def screened (V P : Matrix n n ℝ) : Matrix n n ℝ := (V⁻¹ + P)⁻¹

variable {V P D : Matrix n n ℝ}

/-- For a positive definite interaction and a positive semidefinite polarizability, the
screened interaction is positive definite. -/
theorem screened_posDef (hV : V.PosDef) (hP : P.PosSemidef) : (screened V P).PosDef :=
  (hV.inv.add_posSemidef hP).inv
```

Multiplying $(V^{-1}+P)u=\rho$ by $V$ gives the screening equation
$$V\rho=u+VPu .$$
Equivalently, $u=V(\rho-Pu)$ is the potential of the external and induced charge together. In `bare_potential`, positive determinants supply the two invertibility statements; the matrix identity is then applied to `ρ`.

```lean
/-- The screening equation: for positive definite `V` and positive semidefinite `P`, the bare
potential `V ρ` is the screened potential `u = W ρ` plus `V P u`. -/
theorem bare_potential (hV : V.PosDef) (hP : P.PosSemidef) (ρ : n → ℝ) :
    V *ᵥ ρ = screened V P *ᵥ ρ + V *ᵥ (P *ᵥ (screened V P *ᵥ ρ)) := by
  have hA : (V⁻¹ + P) * screened V P = 1 :=
    Matrix.mul_nonsing_inv _ (hV.inv.add_posSemidef hP).det_pos.ne'.isUnit
  -- multiply `(V⁻¹ + P) W = 1` by `V` from the left
  have h : V * ((V⁻¹ + P) * screened V P) = screened V P + V * P * screened V P := by
    rw [← Matrix.mul_assoc, Matrix.mul_add, Matrix.mul_nonsing_inv V hV.det_pos.ne'.isUnit,
      Matrix.add_mul, Matrix.one_mul]
  rw [hA, Matrix.mul_one] at h
  have h' := congrArg (fun M => M *ᵥ ρ) h
  simpa only [Matrix.add_mulVec, ← Matrix.mulVec_mulVec] using h'
```

If $V$ takes a negative value, the sign can flip. With one grid point, $V=-1$ and $P=2$ give $W=1$. This example shows the need for a nonnegative form; strict positivity serves the inverse in the formula. Lean sets the inverse of a singular matrix to zero, so $V=0$, $P=1$ would give $W=1$, above the bare value.

## A medium that lowers its energy when polarized

Positive semidefiniteness of $P$ holds in the random-phase approximation, where $P$ is the static response of independent electrons in their ground state. For them a static potential $u$ changes the ground-state energy at second order by $-\tfrac12\langle u,Pu\rangle$, and this change is never positive. For the exact response to the total potential it is a further assumption, since the stability of an interacting medium restricts the response to the external potential instead. Zero must be allowed, since a constant potential moves no charge at fixed electron number.

Set $q=Pu$. Pairing the screening equation with $\rho$, using reciprocity, and pairing the equation again with $q$ gives
$$\langle\rho,V\rho\rangle-\langle\rho,u\rangle=\langle\rho,Vq\rangle=\langle q,V\rho\rangle=\langle q,u\rangle+\langle q,Vq\rangle .$$
Since $\langle q,u\rangle=\langle u,Pu\rangle$, the exchange lost to screening is
$$\langle\rho,V\rho\rangle-\langle\rho,W\rho\rangle=\langle u,Pu\rangle+\langle Pu,VPu\rangle .$$

```lean
/-- The exchange lost to screening, for positive definite `V` and positive semidefinite `P`:
with `u = W ρ` it equals `⟨u, P u⟩ + ⟨P u, V P u⟩`. -/
theorem screening_loss (hV : V.PosDef) (hP : P.PosSemidef) (ρ : n → ℝ) :
    exchange V ρ - exchange (screened V P) ρ =
      exchange P (screened V P *ᵥ ρ) + exchange V (P *ᵥ (screened V P *ᵥ ρ)) := by
  have hu := bare_potential hV hP ρ
  have h1 := congrArg (fun v => ρ ⬝ᵥ v) hu
  have h2 := reciprocity hV.1 ρ (P *ᵥ (screened V P *ᵥ ρ))
  have h3 := congrArg (fun v => (P *ᵥ (screened V P *ᵥ ρ)) ⬝ᵥ v) hu
  have h4 := dotProduct_comm (P *ᵥ (screened V P *ᵥ ρ)) (screened V P *ᵥ ρ)
  simp only [dotProduct_add] at h1 h3
  unfold exchange
  linarith
```

The step from vectors to numbers is made by `congrArg`. Applied to `hu`, the screening equation, `congrArg (fun v => ρ ⬝ᵥ v) hu` takes the scalar product of both sides with `ρ`. `dotProduct_add` then splits the right-hand side into separate scalar products. After that, `linarith` needs no knowledge of matrices: it treats each scalar product as an unknown number. The equations `h1` and `h3` are the two pairings, `h2` is reciprocity and `h4` swaps the factors of $\langle q,u\rangle$. Together they are four linear equations, from which the loss formula follows by addition.

The first term of the loss is nonnegative by the hypothesis on $P$, the second by that on $V$. Hence
$$0\le\langle\rho,W\rho\rangle\le\langle\rho,V\rho\rangle .$$
In the proof these are `h1` and `h2`; `star_trivial` removes the complex conjugation from Mathlib's general positivity statements.

```lean
/-- Static screening of a positive definite interaction by a positive semidefinite
polarizability can only weaken direct exchange and never reverses its sign. -/
theorem screened_exchange_bounds (hV : V.PosDef) (hP : P.PosSemidef) (ρ : n → ℝ) :
    0 ≤ exchange (screened V P) ρ ∧ exchange (screened V P) ρ ≤ exchange V ρ := by
  constructor
  · simpa only [exchange, star_trivial] using
      (screened_posDef hV hP).posSemidef.dotProduct_mulVec_nonneg ρ
  · -- both contributions to the loss are nonnegative
    have h1 : 0 ≤ exchange P (screened V P *ᵥ ρ) := by
      simpa only [exchange, star_trivial] using
        hP.dotProduct_mulVec_nonneg (screened V P *ᵥ ρ)
    have h2 : 0 ≤ exchange V (P *ᵥ (screened V P *ᵥ ρ)) := by
      simpa only [exchange, star_trivial] using
        hV.posSemidef.dotProduct_mulVec_nonneg (P *ᵥ (screened V P *ᵥ ρ))
    linarith [screening_loss hV hP ρ]
```

For one grid point with $V=1$, the choice $P=-1/2$ gives $W=2$, and $P=-2$ gives $W=-1$. A polarizability with a negative value can therefore strengthen exchange or reverse its sign.

For direct exchange computed with a static $W$ in a finite real basis, such as an intra-atomic Hund's coupling, a negative value or one above the bare integral signals that a hypothesis or the numerics has failed. The bound concerns this one integral; the total magnetic coupling also contains other contributions, such as kinetic exchange, and frequency-dependent screening is a different problem.

Equality holds exactly when $PV\rho=0$, so that the bare potential polarizes nothing. If the loss vanishes, both of its terms vanish. Then $\langle q,Vq\rangle=0$ forces $q=0$, the screening equation reduces to $V\rho=u$, and $PV\rho=Pu=0$. Conversely, if $PV\rho=0$, the symmetry of $V$ and $P$ gives
$$\langle\rho,V\rho\rangle-\langle\rho,u\rangle=\langle\rho,VPu\rangle=\langle V\rho,Pu\rangle=\langle u,PV\rho\rangle=0 .$$
The two branches of the Lean proof follow these arguments, the first by contradiction from `hne`.

```lean
/-- For positive definite `V` and positive semidefinite `P`, screening leaves the exchange
unchanged exactly when the bare potential `V ρ` induces no polarization. -/
theorem exchange_unscreened_iff (hV : V.PosDef) (hP : P.PosSemidef) (ρ : n → ℝ) :
    exchange (screened V P) ρ = exchange V ρ ↔ P *ᵥ (V *ᵥ ρ) = 0 := by
  have hu := bare_potential hV hP ρ
  constructor
  · intro h
    have h1 : 0 ≤ exchange P (screened V P *ᵥ ρ) := by
      simpa only [exchange, star_trivial] using
        hP.dotProduct_mulVec_nonneg (screened V P *ᵥ ρ)
    -- a nonzero induced charge would cost a positive energy
    have h0 : P *ᵥ (screened V P *ᵥ ρ) = 0 := by
      by_contra hne
      have h2 : 0 < exchange V (P *ᵥ (screened V P *ᵥ ρ)) := by
        simpa only [exchange, star_trivial] using hV.dotProduct_mulVec_pos hne
      linarith [screening_loss hV hP ρ]
    rw [h0, Matrix.mulVec_zero, add_zero] at hu
    rw [hu, h0]
  · intro h
    have h1 := congrArg (fun v => ρ ⬝ᵥ v) hu
    have h2 := reciprocity hV.1 ρ (P *ᵥ (screened V P *ᵥ ρ))
    have h3 := dotProduct_comm (P *ᵥ (screened V P *ᵥ ρ)) (V *ᵥ ρ)
    have h4 := reciprocity hP.1 (V *ᵥ ρ) (screened V P *ᵥ ρ)
    rw [h, dotProduct_zero] at h4
    simp only [dotProduct_add] at h1
    unfold exchange
    linarith
```

## A second polarizability

Let $D$ be the polarizability of further screening channels, added to $P$. Since $W^{-1}=V^{-1}+P$,
$$(W^{-1}+D)^{-1}=(V^{-1}+P+D)^{-1},$$
so screening in two stages equals screening by the sum. This identity requires no sign of $D$, only that $V^{-1}+P+D$ be invertible. `screened_screened` takes an arbitrary `D`, because Lean sets both sides to zero in the singular case.

```lean
/-- Screening in two stages, first by `P` and then by `D`, equals screening by `P + D` (both are
zero by convention if `V⁻¹ + P + D` is singular), for positive definite `V` and positive
semidefinite `P`. -/
theorem screened_screened (hV : V.PosDef) (hP : P.PosSemidef) (D : Matrix n n ℝ) :
    screened (screened V P) D = screened V (P + D) := by
  unfold screened
  rw [Matrix.nonsing_inv_nonsing_inv _ (hV.inv.add_posSemidef hP).det_pos.ne'.isUnit,
    add_assoc]
```

The sign matters for the comparison of energies. If $D$ is positive semidefinite, $W$ can play the part of the bare interaction in the upper bound, because it is itself positive definite. The added channels then cannot raise the exchange. The proof of `exchange_antitone` rewrites the combined screening as two stages and applies the earlier bound to the second.

```lean
/-- For positive definite `V` and positive semidefinite `P`, adding a further positive
semidefinite polarizability `D` never increases the screened exchange. -/
theorem exchange_antitone (hV : V.PosDef) (hP : P.PosSemidef) (hD : D.PosSemidef)
    (ρ : n → ℝ) : exchange (screened V (P + D)) ρ ≤ exchange (screened V P) ρ := by
  rw [← screened_screened hV hP D]
  exact (screened_exchange_bounds (screened_posDef hV hP) hD ρ).2
```

With one grid point, $V=1$, $P=0$ and $D=-1/2$, the second stage raises the exchange from $1$ to $2$.

## Uniform screening of any strength

The special medium $P=tV^{-1}$ reduces every matrix element by the same factor:
$$V^{-1}+tV^{-1}=(1+t)V^{-1},\qquad W=\frac{V}{1+t}.$$
The condition $t\ge0$ makes $P$ positive semidefinite. The Lean proof uses it only to obtain $1+t\ne0$, then verifies that the proposed inverse multiplies to the identity. For $-1<t<0$ the same algebra gives an enhanced interaction. For $t>0$ even a constant potential induces charge, so this is a model medium that exchanges electrons with a reservoir, not one with a fixed electron number.

```lean
/-- For positive definite `V`, the polarizability `t V⁻¹` with `t ≥ 0` divides the whole
interaction by `1 + t`. -/
theorem screened_uniform (hV : V.PosDef) {t : ℝ} (ht : 0 ≤ t) :
    screened V (t • V⁻¹) = (1 + t)⁻¹ • V := by
  have ht' : 1 + t ≠ 0 := by positivity
  have hs : V⁻¹ + t • V⁻¹ = (1 + t) • V⁻¹ := by rw [add_smul, one_smul]
  unfold screened
  apply Matrix.inv_eq_right_inv
  rw [hs, Matrix.smul_mul, Matrix.mul_smul, Matrix.nonsing_inv_mul V hV.det_pos.ne'.isUnit,
    smul_smul, mul_inv_cancel₀ ht', one_smul]

end

end ScreenedDirectExchange
```

For $\rho\ne0$, the ratio of screened to bare exchange is $1/(1+t)$ in this medium. Letting $t$ grow shows that no fixed positive fraction of the bare exchange could replace the lower bound $0$ for all allowed $P$.

```lean
#print axioms ScreenedDirectExchange.screened_exchange_bounds
#print axioms ScreenedDirectExchange.exchange_unscreened_iff
#print axioms ScreenedDirectExchange.exchange_antitone
#print axioms ScreenedDirectExchange.screened_uniform
```

```
'ScreenedDirectExchange.screened_exchange_bounds' depends on axioms: [propext, Classical.choice, Quot.sound]
'ScreenedDirectExchange.exchange_unscreened_iff' depends on axioms: [propext, Classical.choice, Quot.sound]
'ScreenedDirectExchange.exchange_antitone' depends on axioms: [propext, Classical.choice, Quot.sound]
'ScreenedDirectExchange.screened_uniform' depends on axioms: [propext, Classical.choice, Quot.sound]
```
